import Mathlib

/-!
# Charge neutrality and Newton's method for a donor-doped semiconductor

An n-type semiconductor has nondegenerate electrons of density n, no acceptors, and holes are neglected. A donor level of density N_d has the ionized density N_d n₁/(n + n₁), where n₁ = (N_c/g) exp(−E_d/(k_B T)), N_c is the effective density of states of the band, g the donor degeneracy and E_d the binding energy. Neutrality requires n to equal the total ionized donor density.

For one donor level, a = N_d/n₁ and y = n/n₁, with y taken at the current Newton iterate. The ionized fraction at neutrality is 2/(1 + √(1 + 4a)), and the next Newton iterate is a(1 + 2y)/((1 + y)² + a). For two donor levels, D and B are the donor densities, and p and q are their respective values of n₁.
-/

open Real

namespace ChargeNeutralityAndNewtonSMethod

/-- For a single donor level, the ionized fraction f = 2/(1 + √(1 + 4a)) satisfies the neutrality condition a f² = 1 − f. -/
theorem ionized_fraction_satisfies_neutrality (a : ℝ) (ha : 0 < a) :
    a * (2 / (1 + √(1 + 4 * a))) ^ 2 = 1 - 2 / (1 + √(1 + 4 * a)) := by
  grind

/-- For two donor levels, the derivative with respect to n of the electron density minus the ionized donor density is 1 + D p/(n + p)² + B q/(n + q)². -/
theorem deriv_neutrality_function_two_donor_levels (n D p q B : ℝ) (hn : 0 < n) (hD : 0 < D) (hp : 0 < p) (hq : 0 < q) (hB : 0 < B) :
    deriv (fun n ↦ n - D * p / (n + p) - B * q / (n + q)) n = 1 + D * p / (n + p) ^ 2 + B * q / (n + q) ^ 2 := by
  have hder : HasDerivAt (fun n ↦ n - D * p / (n + p) - B * q / (n + q)) _ n :=
    ((hasDerivAt_id' _).fun_sub ((hasDerivAt_const _ (D * p)).fun_div ((hasDerivAt_id' _).add_const p) (by positivity))).fun_sub ((hasDerivAt_const _ (B * q)).fun_div ((hasDerivAt_id' _).add_const q) (by positivity))
  rw [hder.deriv]
  ring

/-- For a single donor level, the next Newton iterate after y lies below 1 + 2y by exactly (1 + 2y)(1 + y)²/((1 + y)² + a). -/
theorem newton_iterate_gap_to_one_add_two_mul (y a : ℝ) (hy : 0 < y) (ha : 0 < a) :
    1 + 2 * y - a * (1 + 2 * y) / ((1 + y) ^ 2 + a) = (1 + 2 * y) * (1 + y) ^ 2 / ((1 + y) ^ 2 + a) := by
  field_simp
  ring

end ChargeNeutralityAndNewtonSMethod
